import Mathlib

/-!
# Scaling law of the anomalous Hall resistivity

A perpendicularly magnetized metal film (conductivities sx=σ_xx, sy=σ_xy) has resistivity ρ=ρ₀+ρ_T, from static defects and thermal vibrations. One-band Boltzmann transport at small Hall ratio gives the anomalous Hall resistivity ρ_AH = αρ₀+β₀ρ₀²+γρ₀ρ_T+β₁ρ_T², taken here as a premise.

The coefficients are aS=α, b0s=B0=β₀, gms=Gm=γ and b1s=B1=β₁. For one sample, r0s=ρ₀; ra and rb are total resistivities at two temperatures; Ps and Ls are the constant term and linear coefficient of ρ_AH as a polynomial in ρ.

Electrons have mass "mass", density nden and charge −chg; hb=ħ, gs=mass/(nden·chg²), and sI is the intrinsic Hall conductivity. A collision k→k′ displaces an electron by the side jump l0·ẑ×(k′−k) (static) or lT·ẑ×(k′−k) (thermal); c0s and cTs are the corresponding side-jump conductivities. The skew-scattering rate is αν₀+k00·ν₀²+k0T·ν₀ν_T+kTT·ν_T², where ν₀ and ν_T are the static and thermal transport rates.
-/

open Real

namespace ScalingLawOfTheAnomalousHall

/-- With β₀, γ and β₁ given as the stated sums of intrinsic, side-jump and skew-scattering terms, γ − β₀ − β₁ equals (k0T − k00 − kTT)/gs. The intrinsic and side-jump conductivities cancel in this combination. -/
theorem intrinsic_and_side_jump_terms_cancel_in_gamma_sub_betas (mass nden chg hb sI k00 k0T kTT l0 lT c0s gs b0s cTs b1s gms : ℝ) (hmass : 0 < mass)
    (hnden : 0 < nden) (hchg : 0 < chg) (hhb : 0 < hb)
    (ec0s : c0s = 2 * nden * chg ^ 2 * l0 / hb) (egs : gs = mass / (nden * chg ^ 2))
    (eb0s : b0s = sI + c0s + k00 / gs) (ecTs : cTs = 2 * nden * chg ^ 2 * lT / hb)
    (eb1s : b1s = sI + cTs + kTT / gs) (egms : gms = 2 * sI + c0s + cTs + k0T / gs) :
    gms - b0s - b1s = (k0T - k00 - kTT) / gs := by
  subst egms eb1s ecTs eb0s egs ec0s
  ring

/-- Substituting ρ_T = ρ − ρ₀ into the four-term law gives a quadratic in the total resistivity ρ = ra, with constant term αρ₀ + (β₀ − γ + β₁)ρ₀², linear coefficient (γ − 2β₁)ρ₀ and quadratic coefficient β₁. -/
theorem four_term_law_as_quadratic_in_total_resistivity (r0s ra aS B0 B1 Gm : ℝ) (hr0s : 0 < r0s) (hra : 0 < ra) :
    aS * r0s + B0 * r0s ^ 2 + Gm * r0s * (ra - r0s) + B1 * (ra - r0s) ^ 2 = aS * r0s + (B0 - Gm + B1) * r0s ^ 2 + (Gm - 2 * B1) * r0s * ra + B1 * ra ^ 2 := by
  ring

/-- The straight line in ρ with intercept Ls + Ps(1/ra + 1/rb) and slope β₁ − Ps/(ra·rb) agrees at ρ = ra with the Hall ratio Ps/ρ + Ls + β₁ρ of a temperature sweep. -/
theorem two_term_fit_matches_hall_ratio_at_first_point (ra rb B1 Ps Ls : ℝ) (hra : 0 < ra) (hrb : 0 < rb) :
    Ls + Ps * (1 / ra + 1 / rb) + (B1 - Ps / (ra * rb)) * ra = Ps / ra + Ls + B1 * ra := by
  field_simp
  ring

end ScalingLawOfTheAnomalousHall
